import Mathlib

/-!
# The Weiss field at finite coordination: cavity cumulants and the lattice-gas mapping

Ising spins sᵢ = ±1 with coordination number Z have nearest-neighbour coupling J*/Z, field h and uniform magnetisation m. The cavity field, exerted on a removed site by its neighbours, has cumulant generating function K and first three cumulants k1, k2, k3. Counting powers of 1/Z termwise in the high-temperature expansion gives, to first order, T artanh m = h + J*m − J*²m(1−m²)/(ZT), taken as given here. Spinless fermions without hopping, with neighbour interaction V*/Z, map onto this model through nᵢ = (1+sᵢ)/2.

Symbols: Tt is T (k_B=1), bb is β=1/T, ez is 1/Z, x and Js both denote J*, hmap is h, mm is m, and w is a neighbour's magnetisation with the central site removed. Vs is V*, mu the chemical potential μ, nn the density n, and Del the level shift Δ in T ln(n/(1−n)) = μ−Δ, through order 1/Z.
-/

open Real

namespace TheWeissFieldAtFiniteCoordination

/-- With K truncated after the third cumulant, [K(β) − K(−β)]/2 equals β·k1 + β³·k3/6. The variance k2 of the cavity field drops out. -/
theorem variance_cancels_from_odd_part_of_cumulant_expansion (bb k1 k2 k3 : ℝ) (hbb : 0 < bb) :
    (k1 * bb + k2 * bb ^ 2 / 2 + k3 * bb ^ 3 / 6 - (k1 * (-bb) + k2 * (-bb) ^ 2 / 2 + k3 * (-bb) ^ 3 / 6)) / 2 = bb * k1 + bb ^ 3 * k3 / 6 := by
  ring

/-- For Z independent neighbours of magnetisation w > 0 and J* > 0, the generating function K(u) = Z ln[cosh(uJ*/Z) + w sinh(uJ*/Z)] has derivative J*·w at u = 0. This derivative is the mean cavity field. -/
theorem mean_cavity_field_of_independent_neighbours (x ez w : ℝ) (hx : 0 < x) (hez : 0 < ez) (hw : 0 < w) :
    deriv (fun u ↦ log (cosh (u * x * ez) + w * sinh (u * x * ez)) / ez) 0 = x * w := by
  have hder : HasDerivAt (fun u ↦ log (cosh (u * x * ez) + w * sinh (u * x * ez)) / ez) _ 0 :=
    (((((hasDerivAt_id' _).mul_const x).mul_const ez).cosh.fun_add ((((hasDerivAt_id' _).mul_const x).mul_const ez).sinh.const_mul w)).log (by positivity)).div_const ez
  rw [hder.deriv]
  simp only [Real.sinh_eq, Real.cosh_eq, Real.tanh_eq_sinh_div_cosh]
  field_simp
  ring

/-- With J* = −V*/4, h = μ/2 − V*/4 and m = 2n − 1, the mean-field lattice-gas energy per site V*n²/2 − μn equals the mean-field Ising energy −J*m²/2 − hm plus the density-independent constant V*/8 − μ/2. -/
theorem mean_field_lattice_gas_energy_eq_ising_energy_plus_constant (Vs mu nn Js hmap mm : ℝ) (hVs : 0 < Vs) (hnn : 0 < nn) (eJs : Js = (-Vs) / 4)
    (ehmap : hmap = mu / 2 - Vs / 4) (emm : mm = 2 * nn - 1) :
    Vs * nn ^ 2 / 2 - mu * nn = (-Js) * mm ^ 2 / 2 - hmap * mm + Vs / 8 - mu / 2 := by
  subst emm ehmap eJs
  ring

/-- With J* = −V*/4, h = μ/2 − V*/4 and m = 2n − 1, twice the corrected Weiss field h + J*m − J*²m(1−m²)/(ZT) equals μ − Δ, where Δ = V*n − V*²n(1−n)(1−2n)/(2ZT). -/
theorem twice_corrected_weiss_field_eq_chemical_potential_minus_level_shift (ez Vs Tt mu nn Del Js hmap mm : ℝ) (hez : 0 < ez) (hVs : 0 < Vs) (hTt : 0 < Tt)
    (hnn : 0 < nn)
    (eDel : Del = Vs * nn - Vs ^ 2 * ez * nn * (1 - nn) * (1 - 2 * nn) / (2 * Tt))
    (eJs : Js = (-Vs) / 4) (ehmap : hmap = mu / 2 - Vs / 4) (emm : mm = 2 * nn - 1) :
    2 * (hmap + Js * mm - Js ^ 2 * mm * (1 - mm ^ 2) * ez / Tt) = mu - Del := by
  subst emm ehmap eJs eDel
  ring

end TheWeissFieldAtFiniteCoordination
